import Mathlib

/-!
# Atomic layer deposition in a narrow gap: coverage during a pulse and pressure dependence of the coated depth

A dilute precursor in a carrier gas coats a narrow gap at constant temperature. Binding is irreversible and self-limiting: the coverage θ grows at the rate s·v̄·n·(1 − θ)/(4q), with sticking probability s, mean speed v̄, precursor density n and saturation density q. For the example pulse n = n₀·t·exp(−t), t is time in units of a duration τ, and ks = s·v̄·n₀·τ/(4q).

Pp is the total pressure, and Ps is the crossover pressure at which the precursor's friction against the carrier equals its friction at the walls. The squared diffusion-limited coating depth is proportional to the diffusion coefficient, which varies as 1/(1 + Pp/Ps), and to the exposure, the time integral of the precursor partial pressure at the mouth. At fixed precursor mole fraction and pulse duration, the exposure is proportional to Pp, so the squared depth is proportional to Pp/(1 + Pp/Ps).
-/

open Real

namespace AtomicLayerDepositionInANarrow

/-- For positive t and ks, the coverage θ(t) = 1 − exp(−ks·(1 − (1 + t)·exp(−t))) satisfies dθ/dt = ks·t·exp(−t)·(1 − θ), the self-limiting rate law for the example pulse. -/
theorem example_pulse_coverage_satisfies_binding_rate_law (t ks : ℝ) (ht : 0 < t) (hks : 0 < ks) :
    deriv (fun t ↦ 1 - exp ((-ks) * (1 - (1 + t) * exp (-t)))) t = ks * t * exp (-t) * exp ((-ks) * (1 - (1 + t) * exp (-t))) := by
  have hder : HasDerivAt (fun t ↦ 1 - exp ((-ks) * (1 - (1 + t) * exp (-t)))) _ t :=
    (((((hasDerivAt_id' _).const_add 1).fun_mul (hasDerivAt_id' _).fun_neg.exp).const_sub 1).const_mul (-ks)).exp.const_sub 1
  rw [hder.deriv]
  ring

/-- For positive pressures, the factor Pp/(1 + Pp/Ps) in the squared depth at fixed mole fraction and pulse duration equals Pp·Ps/(Pp + Ps). -/
theorem squared_depth_pressure_factor_at_fixed_mole_fraction (Pp Ps : ℝ) (hPp : 0 < Pp) (hPs : 0 < Ps) :
    Pp / (1 + Pp / Ps) = Pp * Ps / (Pp + Ps) := by
  field_simp
  ring

/-- For positive pressures, the derivative of the factor Pp·Ps/(Pp + Ps) with respect to the total pressure Pp is Ps²/(Pp + Ps)². -/
theorem derivative_of_squared_depth_pressure_factor (Pp Ps : ℝ) (hPp : 0 < Pp) (hPs : 0 < Ps) :
    deriv (fun Pp ↦ Pp * Ps / (Pp + Ps)) Pp = Ps ^ 2 / (Pp + Ps) ^ 2 := by
  have hder : HasDerivAt (fun Pp ↦ Pp * Ps / (Pp + Ps)) _ Pp :=
    ((hasDerivAt_id' _).mul_const Ps).fun_div ((hasDerivAt_id' _).add_const Ps) (by positivity)
  rw [hder.deriv]
  ring

end AtomicLayerDepositionInANarrow
